import Mathlib

/-!
# Conductance fluctuations of a coherent disordered wire: algebra and calculus steps

A phase-coherent disordered wire at zero temperature has length L, mean free path l and N equivalent channels per spin. Its conductance is (2e²/h)g, with g = ΣTₙ the sum of the transmission eigenvalues. The symmetry index bet is 1 with time-reversal symmetry and 2 without, and eta = 2/bet − 1.

Adding an independent, weakly reflecting slice of thickness δL changes Tₙ with mean square 2(1 + eta)Tₙ²(1 − Tₙ)ε, where ε = δL/(l(N + eta)). For three channels, ta, tb, tc are the eigenvalues, Ba, Bb, Bc their mean-square changes divided by ε, and g2, g3 the sums of their squares and cubes.

Further, sv = L/l and z = 1 + sv; x1, x2, x3 are the limits of ΣTₙ/N, ΣTₙ²/N, ΣTₙ³/N as N → ∞ at fixed z. The expressions for these limits, the mean-square changes and var(g) are taken as given.
-/

open Real

namespace ConductanceFluctuationsOfACoherentDisordered

/-- For three positive transmission eigenvalues and positive eta, the noise coefficients 2(1 + eta)Tₙ²(1 − Tₙ) add up to 2(1 + eta)(g2 − g3). -/
theorem three_channel_noise_sum_eq_power_sum_difference (ta tb tc eta Ba Bb Bc g2 g3 : ℝ) (hta : 0 < ta) (htb : 0 < tb) (htc : 0 < tc)
    (heta : 0 < eta) (eBa : Ba = 2 * (1 + eta) * ta ^ 2 * (1 - ta))
    (eBb : Bb = 2 * (1 + eta) * tb ^ 2 * (1 - tb))
    (eBc : Bc = 2 * (1 + eta) * tc ^ 2 * (1 - tc)) (eg2 : g2 = ta ^ 2 + tb ^ 2 + tc ^ 2)
    (eg3 : g3 = ta ^ 3 + tb ^ 3 + tc ^ 3) :
    Ba + Bb + Bc = 2 * (1 + eta) * (g2 - g3) := by
  subst eg3 eg2 eBc eBb eBa
  ring

/-- For z > 0, the transmission per channel x1 = 1/z satisfies dx1/dz = −x1². -/
theorem transmission_per_channel_deriv_eq_neg_square (z x1 : ℝ) (hz : 0 < z) (ex1 : x1 = 1 / z) :
    deriv (fun z ↦ 1 / z) z = -x1 ^ 2 := by
  subst ex1
  have hder : HasDerivAt (fun z ↦ 1 / z) _ z :=
    (hasDerivAt_const _ 1).fun_div (hasDerivAt_id' _) (by positivity)
  rw [hder.deriv]
  ring

/-- For z > 0, the given many-channel expressions for the second and third moments of the transmission eigenvalues have the difference x2 − x3 = 2/(15z) − 1/(3z⁷) + 1/(5z⁶). -/
theorem second_minus_third_transmission_moment (z x2 x3 : ℝ) (hz : 0 < z) (ex2 : x2 = 2 / (3 * z) + 1 / (3 * z ^ 4))
    (ex3 : x3 = 8 / (15 * z) + 1 / (3 * z ^ 4) - 1 / (5 * z ^ 6) + 1 / (3 * z ^ 7)) :
    x2 - x3 = 2 / (15 * z) - 1 / (3 * z ^ 7) + 1 / (5 * z ^ 6) := by
  subst ex3 ex2
  ring

/-- For positive bet and sv, two expressions for the many-channel variance of g are equal: (2/(15·bet))[1 − 6/(1 + sv)⁵ + 5/(1 + sv)⁶] and (2/(15·bet))[1 − (1 + 6·sv)/(1 + sv)⁶]. -/
theorem conductance_variance_two_forms_agree (bet sv : ℝ) (hbet : 0 < bet) (hsv : 0 < sv) :
    2 / (15 * bet) * (1 - 6 / (1 + sv) ^ 5 + 5 / (1 + sv) ^ 6) = 2 / (15 * bet) * (1 - (1 + 6 * sv) / (1 + sv) ^ 6) := by
  field_simp
  ring

end ConductanceFluctuationsOfACoherentDisordered
